import Mathlib

/-!
# Void nucleation barrier at a weakly bonded cobalt/dielectric interface

A void nucleates in cobalt under constant hydrostatic tension ss, as a spherical cap of height hs, base radius aa and volume V = π·hs·(3·aa² + hs²)/6 on a flat, rigid dielectric. The metal has isotropic surface energy gs, the interface has work of adhesion Ws, and ws = Ws/gs. The free energy of formation is the surface cost minus ss·V, without elastic relaxation. For Ws < 2·gs, the optimal cap (lowest free energy at fixed volume) has V = π·(3·gs − Ws)·hs³/(3·Ws). Along these shapes the free energy peaks at hs = 2·Ws/ss, giving the barrier ΔG*. N independent sites each nucleate at rate ν·exp(−ΔG*/kT), with constant attempt rate ν and thermal energy kT. The number of attempts in time t is y = Nνt, and the stress-independent coefficient bs is defined by ΔG*/kT = bs/ss².
-/

open Real

namespace VoidNucleationBarrierAtAWeakly

/-- The curved area π·(aa² + hs²) at cost gs per unit area and the base area π·aa² at cost Ws − gs per unit area together cost π·Ws·aa² + π·gs·hs². -/
theorem cap_surface_cost (hs aa gs Ws : ℝ) (hhs : 0 < hs) (haa : 0 < aa) (hgs : 0 < gs) (hWs : 0 < Ws) :
    π * gs * (aa ^ 2 + hs ^ 2) + π * (Ws - gs) * aa ^ 2 = π * Ws * aa ^ 2 + π * gs * hs ^ 2 := by
  ring

/-- In terms of the cap's volume V and height, the surface cost π·Ws·aa² + π·gs·hs² equals 2·Ws·V/hs + π·(3·gs − Ws)·hs²/3. -/
theorem surface_cost_in_volume_and_height (hs aa gs Ws : ℝ) (hhs : 0 < hs) (haa : 0 < aa) (hgs : 0 < gs) (hWs : 0 < Ws) :
    2 * Ws * (π * hs * (3 * aa ^ 2 + hs ^ 2) / 6) / hs + π * (3 * gs - Ws) * hs ^ 2 / 3 = π * Ws * aa ^ 2 + π * gs * hs ^ 2 := by
  field_simp
  ring

/-- At the optimal cap's volume V = π·(3·gs − Ws)·hs³/(3·Ws), the squared base radius 2·V/(π·hs) − hs²/3 equals (2·gs − Ws)·hs²/Ws. -/
theorem base_radius_sq_of_optimal_cap (hs gs Ws : ℝ) (hhs : 0 < hs) (hgs : 0 < gs) (hWs : 0 < Ws) :
    2 * (π * (3 * gs - Ws) * hs ^ 3 / (3 * Ws)) / (π * hs) - hs ^ 2 / 3 = (2 * gs - Ws) * hs ^ 2 / Ws := by
  field_simp
  ring

/-- Inserting the optimal cap's volume into the free energy 2·Ws·V/hs + π·(3·gs − Ws)·hs²/3 − ss·V gives π·(3·gs − Ws)·(hs² − ss·hs³/(3·Ws)). -/
theorem free_energy_of_optimal_cap (hs gs Ws ss : ℝ) (hhs : 0 < hs) (hgs : 0 < gs) (hWs : 0 < Ws) (hss : 0 < ss) :
    2 * Ws * (π * (3 * gs - Ws) * hs ^ 3 / (3 * Ws)) / hs + π * (3 * gs - Ws) * hs ^ 2 / 3 - ss * (π * (3 * gs - Ws) * hs ^ 3 / (3 * Ws)) = π * (3 * gs - Ws) * (hs ^ 2 - ss * hs ^ 3 / (3 * Ws)) := by
  field_simp
  ring

/-- At the critical height 2·Ws/ss, the free energy of the optimal cap equals 4π·Ws²·(3·gs − Ws)/(3·ss²). -/
theorem free_energy_at_critical_height (gs Ws ss : ℝ) (hgs : 0 < gs) (hWs : 0 < Ws) (hss : 0 < ss) :
    π * (3 * gs - Ws) * ((2 * Ws / ss) ^ 2 - ss * (2 * Ws / ss) ^ 3 / (3 * Ws)) = 4 * π * Ws ^ 2 * (3 * gs - Ws) / (3 * ss ^ 2) := by
  field_simp
  ring

/-- With Ws = ws·gs, the interface barrier equals 16π·gs³/(3·ss²) times the factor ws²·(3 − ws)/4. -/
theorem barrier_in_terms_of_adhesion_ratio (gs ss ws : ℝ) (hgs : 0 < gs) (hss : 0 < ss) (hws : 0 < ws) :
    4 * π * (ws * gs) ^ 2 * (3 * gs - ws * gs) / (3 * ss ^ 2) = 16 * π * gs ^ 3 * (ws ^ 2 * (3 - ws) / 4) / (3 * ss ^ 2) := by
  ring

/-- For a full spherical void of radius r = 2·gs/ss, the surface cost 4π·gs·r² minus the work 4π·ss·r³/3 equals 16π·gs³/(3·ss²). -/
theorem free_energy_of_bulk_sphere_at_critical_radius (gs ss : ℝ) (hgs : 0 < gs) (hss : 0 < ss) :
    4 * π * gs * (2 * gs / ss) ^ 2 - 4 * π * ss * (2 * gs / ss) ^ 3 / 3 = 16 * π * gs ^ 3 / (3 * ss ^ 2) := by
  field_simp
  ring

/-- For the expected number of nucleation events n = y·exp(−bs/ss²), the stress times the derivative of ln n with respect to stress equals 2·bs/ss², twice the barrier in units of kT. -/
theorem log_stress_sensitivity_of_expected_events (ss bs y : ℝ) (hss : 0 < ss) (hbs : 0 < bs) (hy : 0 < y) :
    ss * deriv (fun ss ↦ log (y * exp ((-bs) / ss ^ 2))) ss = 2 * bs / ss ^ 2 := by
  have hder : HasDerivAt (fun ss ↦ log (y * exp ((-bs) / ss ^ 2))) _ ss :=
    (((hasDerivAt_const _ (-bs)).fun_div ((hasDerivAt_id' _).fun_pow 2) (by positivity)).exp.const_mul y).log (by positivity)
  rw [hder.deriv]
  field_simp
  ring

end VoidNucleationBarrierAtAWeakly
